import Mathlib

/-!
# Differential capacitance of a depleted polysilicon gate on a dielectric

A positively biased n-type polysilicon gate lies on a charge-free dielectric. Next to the dielectric, the gate is depleted over a layer with an abrupt edge and uniform active donor density nd; the rest of the gate is neutral. The voltage v > 0 is the drop across the depleted layer and the dielectric together. co is the capacitance of the dielectric per unit area, q the elementary charge and es the permittivity of the gate.

In this model the gate charge per unit area is Qs = (q·es·nd/co)·(ss − 1), with the dimensionless root ss = √(1 + 2·co²·v/(q·es·nd)). The term Qs/(q·nd·es) is the derivative of the voltage across the depleted layer with respect to the gate charge per unit area, that is, the reciprocal of the layer's differential capacitance per unit area.
-/

open Real

namespace DifferentialCapacitanceOfADepletedPolysilicon

/-- The derivative of the gate charge per unit area with respect to the voltage v is the dielectric capacitance co divided by √(1 + 2·co²·v/(q·es·nd)). -/
theorem deriv_gate_charge_wrt_voltage (v co q es nd : ℝ) (hv : 0 < v) (hco : 0 < co) (hq : 0 < q) (hes : 0 < es) (hnd : 0 < nd) :
    deriv (fun v ↦ q * es * nd / co * (√(1 + 2 * co ^ 2 * v / (q * es * nd)) - 1)) v = co / √(1 + 2 * co ^ 2 * v / (q * es * nd)) := by
  have hder : HasDerivAt (fun v ↦ q * es * nd / co * (√(1 + 2 * co ^ 2 * v / (q * es * nd)) - 1)) _ v :=
    ((((((hasDerivAt_id' _).const_mul (2 * co ^ 2)).div_const (q * es * nd)).const_add 1).sqrt (by positivity)).sub_const 1).const_mul (q * es * nd / co)
  rw [hder.deriv]
  field_simp

/-- The dielectric capacitance co in series with the differential capacitance q·nd·es/Qs of the depleted layer gives the capacitance co/ss per unit area. -/
theorem series_capacitance_of_dielectric_and_depleted_layer (v co q es nd ss Qs : ℝ) (hv : 0 < v) (hco : 0 < co) (hq : 0 < q) (hes : 0 < es)
    (hnd : 0 < nd) (hne : 1 / co + Qs / (q * nd * es) ≠ 0)
    (ess : ss = √(1 + 2 * co ^ 2 * v / (q * es * nd)))
    (eQs : Qs = q * es * nd / co * (ss - 1)) :
    1 / (1 / co + Qs / (q * nd * es)) = co / ss := by
  subst eQs ess
  grind

end DifferentialCapacitanceOfADepletedPolysilicon
